import Mathlib

/-!
# Heat fluctuations of a bead dragged by a harmonic trap

An overdamped bead with friction γ and Gaussian thermal noise is dragged steadily through water by a harmonic trap of stiffness k. Units are √(k_BT/k) for length, γ/k for time and k_BT for energy. The observation window lasts tau, the trap speed is nus, ww = nus², and mm = ww·tau is the mean heat. The released heat q is work minus trap-energy change.

With z the displacement from the mean position, Ss = z(tau)+z(0), Dd = z(tau)−z(0), and the window integral of z is A = bs·Ss+Bb, where bs = (1−exp(−tau))/(1+exp(−tau)) and Bb is independent of Ss. The work is mm−nus·A and the trap energy (z−nus)²/2.

For long windows, the heat density is taken as a contour integral over λ (lam) of exp[λq − mm·λ(1−λ) − 2ww·λ³/(1+λ)]/√(1−λ²), divided by 2πi. Here pp = |q|/mm, and ee is the distance of λ from the singularity +1 or −1.
-/

open Real

namespace HeatFluctuationsOfABeadDragged

/-- The variance 2(tau − 1 + exp(−tau)) of A, minus bs² times the variance 2(1 + exp(−tau)) of Ss, equals 2(tau − 2bs), the expression for the variance of Bb. -/
theorem residual_variance_of_integrated_displacement (tau : ℝ) (htau : 0 < tau) :
    2 * (tau - 1 + exp (-tau)) - ((1 - exp (-tau)) / (1 + exp (-tau))) ^ 2 * 2 * (1 + exp (-tau)) = 2 * (tau - 2 * (1 - exp (-tau)) / (1 + exp (-tau))) := by
  field_simp
  ring

/-- Work minus trap-energy change, with end values z(tau) = (Ss + Dd)/2 and z(0) = (Ss − Dd)/2, equals nus²(tau − 2bs) − nus·Bb − (Ss − 2nus)(Dd + 2nus·bs)/2. -/
theorem heat_as_constant_linear_and_product_terms (tau nus Ss Dd Bb bs : ℝ) (htau : 0 < tau) (hnus : 0 < nus) :
    nus ^ 2 * tau - nus * (bs * Ss + Bb) - (((Ss + Dd) / 2 - nus) ^ 2 - ((Ss - Dd) / 2 - nus) ^ 2) / 2 = nus ^ 2 * (tau - 2 * bs) - nus * Bb - (Ss - 2 * nus) * (Dd + 2 * nus * bs) / 2 := by
  ring

/-- For released heat q = mm·pp, the leading long-window exponent divided by mm, λ·pp − λ(1 − λ), has zero derivative with respect to λ at λ = (1 − pp)/2. -/
theorem leading_exponent_stationary_at_saddle (pp : ℝ) (hpp : 0 < pp) :
    deriv (fun lam ↦ lam * pp - lam * (1 - lam)) ((1 - pp) / 2) = 0 := by
  have hder : HasDerivAt (fun lam ↦ lam * pp - lam * (1 - lam)) _ ((1 - pp) / 2) :=
    ((hasDerivAt_id' _).mul_const pp).fun_sub ((hasDerivAt_id' _).fun_mul ((hasDerivAt_id' _).const_sub 1))
  rw [hder.deriv]
  ring

/-- At the saddle point λ = (1 − pp)/2, the expression λ·pp − λ(1 − λ) equals −(pp − 1)²/4. -/
theorem leading_exponent_value_at_saddle (pp : ℝ) (hpp : 0 < pp) :
    (1 - pp) / 2 * pp - (1 - pp) / 2 * (1 - (1 - pp) / 2) = (-(pp - 1) ^ 2) / 4 := by
  ring

/-- For absorbed heat q = −mm·pp and λ = 1 − ee, the leading exponent λq − mm·λ(1 − λ) equals q + ee(|q| − mm) + mm·ee². -/
theorem absorption_exponent_about_plus_one (mm ee pp : ℝ) (hmm : 0 < mm) (hee : 0 < ee) (hpp : 0 < pp) :
    (-(1 - ee)) * mm * pp - mm * (1 - ee) * (1 - (1 - ee)) = (-mm) * pp + ee * (mm * pp - mm) + mm * ee ^ 2 := by
  ring

/-- For released heat q = mm·pp and λ = −1 + ee, the exponent λq − mm·λ(1 − λ) − 2ww·λ³/(1 + λ) equals exactly 2mm − q − 6ww + ee(q − 3mm) + 2ww/ee + mm·ee² + 6ww·ee − 2ww·ee². -/
theorem release_exponent_about_minus_one (ww mm ee pp : ℝ) (hww : 0 < ww) (hmm : 0 < mm) (hee : 0 < ee) (hpp : 0 < pp)
    (hne : 1 + ((-1) + ee) ≠ 0) :
    ((-1) + ee) * mm * pp - mm * ((-1) + ee) * (1 - ((-1) + ee)) - 2 * ww * ((-1) + ee) ^ 3 / (1 + ((-1) + ee)) = 2 * mm - mm * pp - 6 * ww + ee * (mm * pp - 3 * mm) + 2 * ww / ee + mm * ee ^ 2 + 6 * ww * ee - 2 * ww * ee ^ 2 := by
  field_simp
  ring

end HeatFluctuationsOfABeadDragged
